import Mathlib

/-!
# Adiabatic compression and expansion of a model nitrogen gas

A thermally isolated gas of nn classical rigid linear molecules, without vibration or interaction energy, is compressed from volume Vv to Vv/rr or expanded back, each stroke starting from equilibrium at temperature T. Per molecule, ff quadratic energy terms are active: 5 if collisions keep the gas ergodic, 1 if only axial motion responds. En is the active energy before compression. The adiabatic invariant Vv^nn · En^(ff·nn/2) is assumed conserved; log is the natural logarithm.

Put mm = ff·nn/2 and u = log q, where q = rr^(2/ff) is the factor by which compression multiplies the active energy. The mean dissipated work (mean work minus the stroke's free-energy change), in units of k_B·T, is taken as given: mm·(exp(u) − 1 − u) for compression and mm·(exp(−u) − 1 + u) for expansion.
-/

open Real

namespace AdiabaticCompressionAndExpansionOfA

/-- The logarithm of the adiabatic invariant, nn·log Vv + (ff·nn/2)·log En, keeps its value when log Vv falls by log rr and log En rises by (2/ff)·log rr. -/
theorem log_adiabatic_invariant_unchanged_by_compression (Vv En ff nn rr : ℝ) (hVv : 0 < Vv) (hEn : 0 < En) (hff : 0 < ff) (hnn : 0 < nn)
    (hrr : 0 < rr) :
    nn * (log Vv - log rr) + ff * nn / 2 * (2 / ff * log rr + log En) = nn * log Vv + ff * nn / 2 * log En := by
  field_simp
  ring

/-- The mean dissipated work of compression, mm·(exp(u) − 1 − u), minus that of expansion, mm·(exp(−u) − 1 + u), equals 2·mm·(sinh u − u). -/
theorem compression_minus_expansion_dissipation_eq_sinh_form (mm u : ℝ) (hmm : 0 < mm) :
    mm * (exp u - 1 - u) - mm * (exp (-u) - 1 + u) = 2 * mm * (sinh u - u) := by
  simp only [Real.sinh_eq, Real.cosh_eq, Real.tanh_eq_sinh_div_cosh]
  field_simp
  ring

end AdiabaticCompressionAndExpansionOfA
